import Mathlib

/-!
# Levelling of oxide thickness differences in linear-parabolic growth

Two regions of a silicon wafer carry oxides of different initial thickness and are oxidised together at one temperature in the same gas. Oxidant moves only along the surface normal, its storage in the film is neglected, and both regions share the same constants. The thickness then follows the linear-parabolic law, used here in its solved form.

The thinner oxide has thickness x0 at time zero and xs at time t; the thicker one has x0 + d at time zero and xb at time t. The constants are A = 2D(1/k + 1/h), a length, and B = 2DC*/N, with D the oxidant diffusivity in the oxide, k the reaction coefficient at the silicon interface, h the transfer coefficient at the gas side, C* the equilibrium oxidant concentration in the oxide, and N the number of oxidant molecules built into unit volume of oxide.
-/

open Real

namespace LevellingOfOxideThicknessDifferencesIn

/-- The oxide thickness given by the solved linear-parabolic law grows at the rate B / (2 xs + A), where xs is the thickness at time t. -/
theorem growth_rate_of_oxide_thickness (x0 A B t xs : ℝ) (hx0 : 0 < x0) (hA : 0 < A) (hB : 0 < B) (ht : 0 < t)
    (hne : 2 * xs + A ≠ 0) (exs : xs = (√((2 * x0 + A) ^ 2 + 4 * B * t) - A) / 2) :
    deriv (fun t ↦ (√((2 * x0 + A) ^ 2 + 4 * B * t) - A) / 2) t = B / (2 * xs + A) := by
  subst exs
  have hder : HasDerivAt (fun t ↦ (√((2 * x0 + A) ^ 2 + 4 * B * t) - A) / 2) _ t :=
    (((((hasDerivAt_id' _).const_mul (4 * B)).const_add ((2 * x0 + A) ^ 2)).sqrt (by positivity)).sub_const A).div_const 2
  rw [hder.deriv]
  ring

/-- The derivative of the oxide thickness at fixed time t with respect to the initial thickness x0 is (2 x0 + A) / (2 xs + A). -/
theorem sensitivity_to_initial_thickness (x0 A B t xs : ℝ) (hx0 : 0 < x0) (hA : 0 < A) (hB : 0 < B) (ht : 0 < t)
    (hne : 2 * xs + A ≠ 0) (exs : xs = (√((2 * x0 + A) ^ 2 + 4 * B * t) - A) / 2) :
    deriv (fun x0 ↦ (√((2 * x0 + A) ^ 2 + 4 * B * t) - A) / 2) x0 = (2 * x0 + A) / (2 * xs + A) := by
  subst exs
  have hder : HasDerivAt (fun x0 ↦ (√((2 * x0 + A) ^ 2 + 4 * B * t) - A) / 2) _ x0 :=
    (((((((hasDerivAt_id' _).const_mul 2).add_const A).fun_pow 2).add_const (4 * B * t)).sqrt (by positivity)).sub_const A).div_const 2
  rw [hder.deriv]
  ring

/-- The initially thinner oxide reaches the thickness that the thicker one has at time t later by the delay d (2 x0 + d + A) / B. -/
theorem thinner_oxide_follows_thicker_with_constant_delay (x0 A B t d xb : ℝ) (hx0 : 0 < x0) (hA : 0 < A) (hB : 0 < B) (ht : 0 < t) (hd : 0 < d)
    (exb : xb = (√((2 * (x0 + d) + A) ^ 2 + 4 * B * t) - A) / 2) :
    (√((2 * x0 + A) ^ 2 + 4 * B * (t + d * (2 * x0 + d + A) / B)) - A) / 2 = xb := by
  subst exb
  field_simp
  ring

/-- The thickness difference xb − xs between the two regions changes in time at the rate −2 B (xb − xs) / ((2 xs + A)(2 xb + A)). -/
theorem rate_of_change_of_thickness_difference (x0 A B t d xb xs : ℝ) (hx0 : 0 < x0) (hA : 0 < A) (hB : 0 < B) (ht : 0 < t) (hd : 0 < d)
    (hne : (2 * xs + A) * (2 * xb + A) ≠ 0)
    (exb : xb = (√((2 * (x0 + d) + A) ^ 2 + 4 * B * t) - A) / 2)
    (exs : xs = (√((2 * x0 + A) ^ 2 + 4 * B * t) - A) / 2) :
    deriv (fun t ↦ (√((2 * (x0 + d) + A) ^ 2 + 4 * B * t) - A) / 2 - (√((2 * x0 + A) ^ 2 + 4 * B * t) - A) / 2) t = (-2) * B * (xb - xs) / ((2 * xs + A) * (2 * xb + A)) := by
  subst exs exb
  have hder : HasDerivAt (fun t ↦ (√((2 * (x0 + d) + A) ^ 2 + 4 * B * t) - A) / 2 - (√((2 * x0 + A) ^ 2 + 4 * B * t) - A) / 2) _ t :=
    ((((((hasDerivAt_id' _).const_mul (4 * B)).const_add ((2 * (x0 + d) + A) ^ 2)).sqrt (by positivity)).sub_const A).div_const 2).fun_sub ((((((hasDerivAt_id' _).const_mul (4 * B)).const_add ((2 * x0 + A) ^ 2)).sqrt (by positivity)).sub_const A).div_const 2)
  rw [hder.deriv]
  grind

end LevellingOfOxideThicknessDifferencesIn
